import Mathlib

/-!
# GW self-energy and electron–phonon vertex in a two-level model of Kekulé-distorted graphene

Kekulé-distorted graphene is modelled by two levels ±Es, Es = √(kk²+dd²), the lower occupied; kk is the undistorted band energy, dd the intervalley coupling, proportional to the displacement. The screened interaction is assumed spatially constant: W(x) = vv + ls·[1/(x−Om) − 1/(x+Om)], with bare interaction vv, mode energy Om, static screening ss and pole strength ls = ss·Om/2. Sp and Sm are the upper and lower levels' GW self-energies at frequency w (energy units), Wes is their difference, and As = Es+Om. With distortion-dependent screening, ss and ls become sfull = s0s−bs·dd² and lf = sfull·Om/2; dlf is lf's derivative with respect to dd. The exchange-correlation potential is assumed to be −vv/2 plus an intervalley coupling xs·dd; Bs is Es minus its upper-level expectation value. The upper quasiparticle energy Eq is the lower root of E = Bs+lf/(E−As), Zs its weight, Rs the roots' separation.
-/

open Real

namespace GwSelfEnergyAndElectronPhonon

/-- For the occupied level, the contribution −W(−Es − w) of the Green function pole and the contribution ls/(w + Es − Om) of the interaction pole add up to Sm = −vv + ls/(w + As). -/
theorem pole_contributions_sum_to_occupied_self_energy (dd kk vv ss w Om Es As ls Sm : ℝ) (hdd : 0 < dd) (hkk : 0 < kk) (hvv : 0 < vv)
    (hss : 0 < ss) (hw : 0 < w) (hOm : 0 < Om) (hne : (-Es) - w - Om ≠ 0)
    (hne1 : (-Es) - w + Om ≠ 0) (hne2 : w + Es - Om ≠ 0) (eEs : Es = √(kk ^ 2 + dd ^ 2))
    (eAs : As = Es + Om) (els : ls = ss * Om / 2) (eSm : Sm = (-vv) + ls / (w + As)) :
    (-(vv + ls * (1 / ((-Es) - w - Om) - 1 / ((-Es) - w + Om)))) + ls / (w + Es - Om) = Sm := by
  subst eSm els eAs eEs
  field_simp
  ring

/-- The difference between the self-energies Sp = ls/(w − As) and Sm = −vv + ls/(w + As) equals the effective interaction Wes = vv − ss·Om·As/(As² − w²). -/
theorem self_energy_difference_eq_effective_interaction (dd kk vv ss w Om Es As ls Sm Sp Wes : ℝ) (hdd : 0 < dd) (hkk : 0 < kk) (hvv : 0 < vv)
    (hss : 0 < ss) (hw : 0 < w) (hOm : 0 < Om) (hne : w - As ≠ 0) (hne1 : As ^ 2 - w ^ 2 ≠ 0)
    (eEs : Es = √(kk ^ 2 + dd ^ 2)) (eAs : As = Es + Om) (els : ls = ss * Om / 2)
    (eSm : Sm = (-vv) + ls / (w + As)) (eSp : Sp = ls / (w - As))
    (eWes : Wes = vv - ss * Om * As / (As ^ 2 - w ^ 2)) :
    Sp - Sm = Wes := by
  subst eWes eSp eSm els eAs eEs
  field_simp
  ring

/-- In the undistorted lattice (Es = kk) at frequency w = ±kk, the term Wes/(2·kk) of the relative intervalley vertex correction splits into the static part (vv − ss)/(2·kk) and the dynamic part ss/(2·(Om + 2·kk)). -/
theorem undistorted_intervalley_correction_eq_static_plus_dynamic (kk vv ss Om : ℝ) (hkk : 0 < kk) (hvv : 0 < vv) (hss : 0 < ss) (hOm : 0 < Om)
    (hne : (kk + Om) ^ 2 - kk ^ 2 ≠ 0) :
    (vv - ss * Om * (kk + Om) / ((kk + Om) ^ 2 - kk ^ 2)) / (2 * kk) = (vv - ss) / (2 * kk) + ss / (2 * (Om + 2 * kk)) := by
  field_simp
  ring

/-- The derivative of the pole strength (s0s − bs·dd²)·Om/2 with respect to the intervalley coupling dd is −bs·Om·dd. -/
theorem pole_strength_deriv_wrt_intervalley_coupling (dd bs Om s0s dlf : ℝ) (hdd : 0 < dd) (hbs : 0 < bs) (hOm : 0 < Om) (hs0s : 0 < s0s)
    (edlf : dlf = (-bs) * Om * dd) :
    deriv (fun dd ↦ (s0s - bs * dd ^ 2) * Om / 2) dd = dlf := by
  subst edlf
  have hder : HasDerivAt (fun dd ↦ (s0s - bs * dd ^ 2) * Om / 2) _ dd :=
    (((((hasDerivAt_id' _).fun_pow 2).const_mul bs).const_sub s0s).mul_const Om).div_const 2
  rw [hder.deriv]
  ring

/-- With Rs = √((As − Bs)² + 4·lf), the quasiparticle energy Eq = (As + Bs − Rs)/2 and the weight Zs = (1 + (As − Bs)/Rs)/2 satisfy Zs/(Eq − As) = −1/Rs, provided Rs ≠ 0 and Eq ≠ As. -/
theorem weight_over_pole_offset_eq_neg_inverse_root_separation (dd kk vv bs xs Om s0s Es As Bs sfull lf Rs Eq Zs : ℝ) (hdd : 0 < dd) (hkk : 0 < kk)
    (hvv : 0 < vv) (hbs : 0 < bs) (hxs : 0 < xs) (hOm : 0 < Om) (hs0s : 0 < s0s)
    (hne : Rs ≠ 0) (hne1 : Eq - As ≠ 0) (eEs : Es = √(kk ^ 2 + dd ^ 2)) (eAs : As = Es + Om)
    (eBs : Bs = Es + vv / 2 - xs * dd ^ 2 / Es) (esfull : sfull = s0s - bs * dd ^ 2)
    (elf : lf = sfull * Om / 2) (eRs : Rs = √((As - Bs) ^ 2 + 4 * lf))
    (eEq : Eq = (As + Bs - Rs) / 2) (eZs : Zs = (1 + (As - Bs) / Rs) / 2) :
    Zs / (Eq - As) = (-1) / Rs := by
  subst eZs eEq eRs elf esfull eBs eAs eEs
  grind

end GwSelfEnergyAndElectronPhonon
